import Mathlib

/-!
# Driving a harmonic trap and a single-electron box: protocols and tunnelling rates

Two driven systems are in contact with a heat bath; th = k_BT.

An overdamped particle with drag coefficient gam sits in a harmonic trap whose stiffness k varies with time t. Its mean square displacement sig obeys gam·d(sig)/dt = −2k·sig + 2·th. For slow driving the excess power is ζ·(dk/dt)², with friction ζ = gam·th/(4k³). For the stiffness protocol kt, ka is the initial stiffness and aa = d(1/kt)/dt. For the protocol kgeo, aa is instead the initial value of kgeo^(−1/2), and bb is d(kgeo^(−1/2))/dt.

A single-electron box has charge states 0 and 1, with u = (E₁−E₀)/(k_BT). An electron's energy in units of k_BT is y, with Fermi function f(y) = 1/(exp(y)+1). The golden-rule tunnelling rates wplus (0→1) and wminus (1→0) are taken as given, in units of k_BT/(e²R_T), with elementary charge e and tunnel resistance R_T.
-/

open Real

namespace DrivingAHarmonicTrapAndA

/-- When the inverse stiffness grows linearly in time, 1/kt = 1/ka + aa·t, the function sig = th·(1/ka + aa·t)/(1 + gam·aa/2) satisfies the equation of motion of the mean square displacement. -/
theorem variance_solution_for_linear_inverse_stiffness (t ka gam th aa kt sig : ℝ) (ht : 0 < t) (hka : 0 < ka) (hgam : 0 < gam) (hth : 0 < th)
    (haa : 0 < aa) (ekt : kt = 1 / (1 / ka + aa * t))
    (esig : sig = th * (1 / ka + aa * t) / (1 + gam * aa / 2)) :
    gam * deriv (fun t ↦ th * (1 / ka + aa * t) / (1 + gam * aa / 2)) t = (-2) * kt * sig + 2 * th := by
  subst esig ekt
  have hder : HasDerivAt (fun t ↦ th * (1 / ka + aa * t) / (1 + gam * aa / 2)) _ t :=
    ((((hasDerivAt_id' _).const_mul aa).const_add (1 / ka)).const_mul th).div_const (1 + gam * aa / 2)
  rw [hder.deriv]
  field_simp
  ring

/-- For the protocol kgeo = 1/(aa + bb·t)² with positive aa and bb, the slow-driving excess power ζ·(d(kgeo)/dt)² has the time-independent value gam·th·bb². -/
theorem excess_power_constant_for_linear_inverse_sqrt_stiffness (t gam th aa bb kgeo : ℝ) (ht : 0 < t) (hgam : 0 < gam) (hth : 0 < th) (haa : 0 < aa)
    (hbb : 0 < bb) (ekgeo : kgeo = 1 / (aa + bb * t) ^ 2) :
    gam * th / (4 * kgeo ^ 3) * (deriv (fun t ↦ 1 / (aa + bb * t) ^ 2) t) ^ 2 = gam * th * bb ^ 2 := by
  subst ekgeo
  have hder : HasDerivAt (fun t ↦ 1 / (aa + bb * t) ^ 2) _ t :=
    (hasDerivAt_const _ 1).fun_div ((((hasDerivAt_id' _).const_mul bb).const_add aa).fun_pow 2) (by positivity)
  rw [hder.deriv]
  field_simp
  ring

/-- For u > 0, the probability f(y)·[1 − f(y − u)] that a level at y is occupied and a level at y − u is empty equals [f(y − u) − f(y)]/(exp(u) − 1). -/
theorem fermi_product_eq_scaled_fermi_difference (u y : ℝ) (hu : 0 < u) (hne : exp u - 1 ≠ 0) :
    1 / (exp y + 1) * (1 - 1 / (exp (y - u) + 1)) = (1 / (exp (y - u) + 1) - 1 / (exp y + 1)) / (exp u - 1) := by
  simp only [Real.exp_add, Real.exp_sub, Real.exp_neg]
  field_simp
  ring

/-- For u > 0, the tunnelling rates wplus = u/(exp(u) − 1) and wminus = u/(1 − exp(−u)) have the ratio wplus/wminus = exp(−u), the Boltzmann factor required by detailed balance. -/
theorem tunnelling_rates_satisfy_detailed_balance (u wminus wplus : ℝ) (hu : 0 < u) (hne : 1 - exp (-u) ≠ 0) (hne1 : exp u - 1 ≠ 0)
    (hne2 : wminus ≠ 0) (ewminus : wminus = u / (1 - exp (-u)))
    (ewplus : wplus = u / (exp u - 1)) :
    wplus / wminus = exp (-u) := by
  subst ewplus ewminus
  simp only [Real.exp_add, Real.exp_sub, Real.exp_neg]
  field_simp

end DrivingAHarmonicTrapAndA
